import Mathlib

/-!
# Fourth-order exchange couplings and zone-boundary magnon splitting in the Hubbard model with nearest-neighbour repulsion

Electrons on a half-filled square lattice have nearest-neighbour hopping t, on-site repulsion U and nearest-neighbour repulsion V<U/4. Fourth-order perturbation theory gives a spin Hamiltonian in sᵢⱼ=Sᵢ·Sⱼ and singlet projectors pᵢⱼ=¼−sᵢⱼ; its coefficients are premises here.

The ratio x=V/U is positive, and Dx=1−x is an adjacent doublon–holon pair's energy divided by U. In units t⁴/(U³Dx²), g1x and g2x multiply p₁₂p₃₄+p₁₄p₂₃ and −p₁₃p₂₄ on a plaquette with consecutive corners 1,2,3,4, and g₃ multiplies −pᵢⱼpₖₗ for disjoint bonds joined by one link.

In units t⁴/U³, fJ is the fourth-order part of the first-neighbour exchange without the g₃ contribution; fJp and fJpp are the second- and third-neighbour exchanges J′ and J″; fJc is the ring exchange Jc, taken as the coefficient of −s₁₃s₂₄.

Harmonic magnons about the Néel state, with energy ε, have the zone-boundary splitting D=ε(π,0)−ε(π/2,π/2)=4J″−2(J′−Jc/4).
-/

open Real

namespace FourthOrderExchangeCouplingsAndZone

/-- For two disjoint bonds joined by one link, the contributions 32/(2Dx+x), 32/(2Dx−x) and −32/Dx add up to g₃ = 32x²/(Dx(4Dx²−x²)). -/
theorem one_link_coefficient_closed_form (x Dx : ℝ) (hx : 0 < x) (hne : 2 * Dx + x ≠ 0) (hne1 : 2 * Dx - x ≠ 0) (hne2 : Dx ≠ 0)
    (hne3 : Dx * (4 * Dx ^ 2 - x ^ 2) ≠ 0) (eDx : Dx = 1 - x) :
    32 / (2 * Dx + x) + 32 / (2 * Dx - x) - 32 / Dx = 32 * x ^ 2 / (Dx * (4 * Dx ^ 2 - x ^ 2)) := by
  subst eDx
  grind

/-- The contributions of a bond itself, of its six two-step paths and of the g1x terms of its two plaquettes add up to fJ = −(64/Dx − 48 + g1x/2)/Dx². -/
theorem first_neighbour_exchange_fourth_order_sum (x Dx g1x fJ : ℝ) (hx : 0 < x) (hne : Dx ≠ 0) (hne1 : Dx ^ 2 ≠ 0) (eDx : Dx = 1 - x)
    (eg1x : g1x = 32 / Dx - 16)
    (efJ : fJ = ((-16) / Dx - 6 * (8 / Dx - 8) - 2 * g1x / 4) / Dx ^ 2) :
    fJ = (-(64 / Dx - 48 + g1x / 2)) / Dx ^ 2 := by
  subst efJ eg1x eDx
  ring

/-- With the given couplings, the combination 4·fJpp − 2(fJp − fJc/4), which is the zone-boundary magnon splitting in units t⁴/U³, equals 48/Dx². The coefficient g2x cancels. -/
theorem zone_boundary_splitting_closed_form (x Dx g2x fJc fJpp fJp : ℝ) (hx : 0 < x) (hne : 1 - 2 * x ≠ 0) (hne1 : Dx ^ 2 ≠ 0)
    (hne2 : Dx ≠ 0) (eDx : Dx = 1 - x) (eg2x : g2x = 16 / (1 - 2 * x))
    (efJc : fJc = (64 + g2x) / Dx ^ 2) (efJpp : fJpp = (8 / Dx - 4) / Dx ^ 2)
    (efJp : fJp = 2 * fJpp + (g2x / 4 - 8) / Dx ^ 2) :
    4 * fJpp - 2 * (fJp - fJc / 4) = 48 / Dx ^ 2 := by
  subst efJp efJpp efJc eg2x eDx
  ring

/-- The factor 1/Dx², which is the splitting relative to its value at V = 0, differs from its first-order form 1 + 2x by exactly x²(3 − 2x)/Dx². -/
theorem splitting_remainder_beyond_first_order (x Dx : ℝ) (hx : 0 < x) (hne : Dx ^ 2 ≠ 0) (eDx : Dx = 1 - x) :
    1 / Dx ^ 2 - 1 - 2 * x = x ^ 2 * (3 - 2 * x) / Dx ^ 2 := by
  subst eDx
  grind

end FourthOrderExchangeCouplingsAndZone
